import Mathlib

/-!
# Volume relaxation of a crystal under vibrational pressure, to second order

A cubic crystal with one atom per primitive cell is held at temperature T and hydrostatic pressure p. Its Helmholtz free energy per atom, F(V,T), is the static lattice energy plus the free energy F_vib of harmonic modes whose frequencies depend on the volume V. Vs is the volume per atom at which the static energy is minimal. xs is the vibrational pressure −∂F_vib/∂V, taken at Vs and fixed T, minus p; it is assumed positive. Bs is the isothermal bulk modulus at Vs and T, Vs·∂²F/∂V², also positive. vs is the volume change V − Vs. Up to second order in vs, F + pV differs from its value at Vs by −xs·vs + Bs·vs²/(2·Vs).
-/

open Real

namespace VolumeRelaxationOfACrystalUnder

/-- The second-order change of F + pV has zero derivative with respect to the volume change vs at vs = Vs·xs/Bs. -/
theorem second_order_energy_stationary_at_volume_change (xs Vs Bs : ℝ) (hxs : 0 < xs) (hVs : 0 < Vs) (hBs : 0 < Bs) :
    deriv (fun vs ↦ (-xs) * vs + Bs * vs ^ 2 / (2 * Vs)) (Vs * xs / Bs) = 0 := by
  have hder : HasDerivAt (fun vs ↦ (-xs) * vs + Bs * vs ^ 2 / (2 * Vs)) _ (Vs * xs / Bs) :=
    ((hasDerivAt_id' _).const_mul (-xs)).fun_add ((((hasDerivAt_id' _).fun_pow 2).const_mul Bs).div_const (2 * Vs))
  rw [hder.deriv]
  grind

/-- At the volume change Vs·xs/Bs, the linear and quadratic terms of F + pV add up to −Vs·xs²/(2·Bs). -/
theorem second_order_energy_at_stationary_volume_change (xs Vs Bs : ℝ) (hxs : 0 < xs) (hVs : 0 < Vs) (hBs : 0 < Bs) :
    (-xs) * (Vs * xs / Bs) + Bs * (Vs * xs / Bs) ^ 2 / (2 * Vs) = (-Vs) * xs ^ 2 / (2 * Bs) := by
  field_simp
  ring

end VolumeRelaxationOfACrystalUnder
